import Mathlib

/-!
# Equilibrium cesium leakage from a mixed-bed ion exchanger

Pure water leaves a mixed bed in equilibrium with the resin at the outlet. The cation resin holds only Cs⁺ and H⁺, one ion per site, and the anion resin is entirely in the hydroxide form. The solution is ideal and dilute, at fixed temperature. x is the fraction of cation-exchange sites holding Cs⁺, k the selectivity of the cation resin for Cs⁺ over H⁺, and q the ion product of water, [H⁺][OH⁻]. The concentration ratio [Cs⁺]/[H⁺] in the leaving water is called sx where it is computed from x and k, and s where it is the given variable. xi is the cesium site fraction computed from s and k. With water dissociation and charge balance, [H⁺] = √(q/(1 + sx)) and [Cs⁺] = sx·√(q/(1 + sx)).
-/

open Real

namespace EquilibriumCesiumLeakageFromAMixed

/-- With the stated Cs⁺ and H⁺ concentrations of the leaving water, the mass-action quotient for cesium uptake equals the selectivity k. -/
theorem leakage_concentrations_satisfy_exchange_equilibrium (x k q sx : ℝ) (hx : 0 < x) (hk : 0 < k) (hq : 0 < q) (hne : k * (1 - x) ≠ 0)
    (hne1 : (1 - x) * sx * √(q / (1 + sx)) ≠ 0) (hne2 : 1 + sx ≠ 0)
    (esx : sx = x / (k * (1 - x))) :
    x * √(q / (1 + sx)) / ((1 - x) * sx * √(q / (1 + sx))) = k := by
  subst esx
  grind

/-- At fixed selectivity, the derivative of the ratio [Cs⁺]/[H⁺] with respect to the cesium site fraction x is 1/(k(1 − x)²). -/
theorem deriv_ion_ratio_wrt_cesium_site_fraction (x k : ℝ) (hx : 0 < x) (hk : 0 < k) (hne : k * (1 - x) ≠ 0) (hne1 : k * (1 - x) ^ 2 ≠ 0) :
    deriv (fun x ↦ x / (k * (1 - x))) x = 1 / (k * (1 - x) ^ 2) := by
  have hder : HasDerivAt (fun x ↦ x / (k * (1 - x))) _ x :=
    (hasDerivAt_id' _).fun_div (((hasDerivAt_id' _).const_sub 1).const_mul k) hne
  rw [hder.deriv]
  field_simp
  ring

/-- At fixed cesium site fraction, the derivative of the ratio [Cs⁺]/[H⁺] with respect to the selectivity k is −sx/k. -/
theorem deriv_ion_ratio_wrt_selectivity (x k sx : ℝ) (hx : 0 < x) (hk : 0 < k) (hne : k * (1 - x) ≠ 0)
    (esx : sx = x / (k * (1 - x))) :
    deriv (fun k ↦ x / (k * (1 - x))) k = (-sx) / k := by
  subst esx
  have hder : HasDerivAt (fun k ↦ x / (k * (1 - x))) _ k :=
    (hasDerivAt_const _ x).fun_div ((hasDerivAt_id' _).mul_const (1 - x)) hne
  rw [hder.deriv]
  field_simp
  ring

/-- The cesium concentration divided by the square root of the ion product of water, s/√(1 + s), has the logarithmic slope (2 + s)/(2(1 + s)) with respect to the ion ratio s. -/
theorem logarithmic_slope_of_cesium_leakage (s : ℝ) (hs : 0 < s) :
    s * deriv (fun s ↦ log (s / √(1 + s))) s = (2 + s) / (2 * (1 + s)) := by
  have hder : HasDerivAt (fun s ↦ log (s / √(1 + s))) _ s :=
    ((hasDerivAt_id' _).fun_div (((hasDerivAt_id' _).const_add 1).sqrt (by positivity)) (by positivity)).log (by positivity)
  rw [hder.deriv]
  field_simp
  rw [Real.sq_sqrt (by positivity)]
  ring

/-- The cesium site fraction xi = ks/(1 + ks) gives the ratio [Cs⁺]/[H⁺] = s when inserted into the exchange equilibrium. -/
theorem site_fraction_from_ion_ratio_recovers_ion_ratio (k s xi : ℝ) (hk : 0 < k) (hs : 0 < s) (hne : k * (1 - xi) ≠ 0)
    (exi : xi = k * s / (1 + k * s)) :
    xi / (k * (1 - xi)) = s := by
  subst exi
  field_simp
  ring

end EquilibriumCesiumLeakageFromAMixed
